import Mathlib

/-!
# Counting grain-boundary junctions in lines and pads of a TiSi₂ film

A TiSi₂ film is a planar map of hole-free grains, three boundaries meeting at each junction; junctions are the possible nucleation sites of the C54 phase. A patch with Fg grains (fragments included) and Bg points where a boundary meets its rim has N = 2·Fg − 2 − Bg interior junctions. For a randomly placed line, x is its area divided by the mean grain area, and Bg is averaged over positions.

A brick-wall map has square grains of side d, alternate rows shifted by d/2. A randomly placed line parallel to the rows, of length ms·d/2 and width (ks + fs)·d (ms, ks whole, fs < 1), contains ms·ks junctions with probability 1 − fs and ms·(ks + 1) with probability fs. A square pad has side ns·d. The theorems check the algebra of these counts, treating all variables as positive reals.
-/

open Real

namespace CountingGrainBoundaryJunctionsInLines

/-- With N = 2·Fg − 2 − Bg junctions and E = 3(N + Bg)/2 edges, Euler's relation (N + Bg) − E + Fg = 1 holds. -/
theorem junction_count_satisfies_euler_relation (Fg Bg : ℝ) (hFg : 0 < Fg) (hBg : 0 < Bg) :
    2 * Fg - 2 - Bg + Bg - 3 * (2 * Fg - 2 - Bg + Bg) / 2 + Fg = 1 := by
  ring

/-- For a bamboo strip, whose boundaries run straight across and give 2(Fg − 1) rim points, the junction count 2·Fg − 2 − 2(Fg − 1) is zero. -/
theorem bamboo_junction_count_eq_zero (Fg : ℝ) (hFg : 0 < Fg) :
    2 * Fg - 2 - 2 * (Fg - 1) = 0 := by
  ring

/-- Inserting the mean grain count x + 1 + Bg/2 of a line, fragments included, into the formula for N gives the mean junction count 2x. -/
theorem mean_grain_count_gives_mean_junction_count (x Bg : ℝ) (hx : 0 < x) (hBg : 0 < Bg) :
    2 * (x + 1 + Bg / 2) - 2 - Bg = 2 * x := by
  ring

/-- The two junction counts ms·ks and ms·(ks + 1) of a brick-wall line, weighted by 1 − fs and fs, have mean ms·(ks + fs). -/
theorem brick_wall_line_mean_junction_count (ms ks fs : ℝ) (hms : 0 < ms) (hks : 0 < ks) (hfs : 0 < fs) :
    (1 - fs) * ms * ks + fs * ms * (ks + 1) = ms * (ks + fs) := by
  ring

/-- For the junction counts ms·ks and ms·(ks + 1), weighted by 1 − fs and fs, the mean square minus the squared mean is ms²·fs·(1 − fs). -/
theorem brick_wall_line_junction_count_variance (ms ks fs : ℝ) (hms : 0 < ms) (hks : 0 < ks) (hfs : 0 < fs) :
    (1 - fs) * (ms * ks) ^ 2 + fs * (ms * (ks + 1)) ^ 2 - (ms * (ks + fs)) ^ 2 = ms ^ 2 * fs * (1 - fs) := by
  ring

/-- Inserting ns² + ns/2 grains and 4·ns − 3 rim points, the counts for a square pad filled by an even number ns of complete brick rows, into the formula for N gives (ns − 1)(2·ns − 1) junctions. -/
theorem conforming_pad_junction_count (ns : ℝ) (hns : 0 < ns) :
    2 * (ns ^ 2 + ns / 2) - 2 - (4 * ns - 3) = (ns - 1) * (2 * ns - 1) := by
  ring

/-- The junction count 2·ns² of a randomly placed pad aligned with the brick rows, minus the count (ns − 1)(2·ns − 1) of a pad whose grains conform to its edges, is 3·ns − 1. -/
theorem conforming_pad_junction_deficit (ns : ℝ) (hns : 0 < ns) :
    2 * ns ^ 2 - (ns - 1) * (2 * ns - 1) = 3 * ns - 1 := by
  ring

end CountingGrainBoundaryJunctionsInLines
